import Mathlib

/-!
# Methyl radicals after a pulse: hydrogen abstraction versus recombination

An instantaneous electron pulse releases methyl radicals uniformly in a methyltin oxide film, with initial number density R₀. At time t after the pulse their density is R. A radical either takes a hydrogen atom from a methyl group on tin and becomes methane, or combines with a second radical to form ethane. There are no other losses, and the density of hydrogen donors is constant. Methane forms at the rate k₁R and ethane at the rate k₂R², both in molecules per unit volume and time, with constant k₁ and k₂. Each ethane molecule uses up two radicals, so dR/dt = −k₁R − 2k₂R².

In the theorems, tau = k₁t is the scaled time and x = 2k₂R₀/k₁ is the ratio of the radical loss rate by recombination to that by abstraction at t = 0. The scaled radical density R/R₀ is written y as a function of tau, and r where it is itself the variable.
-/

open Real

namespace MethylRadicalsAfterAPulseHydrogen

/-- The scaled radical density y = e^(−tau)/(1 + x(1 − e^(−tau))) satisfies the rate equation dy/dtau = −y − x y² for tau > 0. -/
theorem scaled_density_satisfies_rate_equation (x tau y : ℝ) (hx : 0 < x) (htau : 0 < tau) (hne : 1 + x * (1 - exp (-tau)) ≠ 0)
    (ey : y = exp (-tau) / (1 + x * (1 - exp (-tau)))) :
    deriv (fun tau ↦ exp (-tau) / (1 + x * (1 - exp (-tau)))) tau = (-y) - x * y ^ 2 := by
  subst ey
  have hder : HasDerivAt (fun tau ↦ exp (-tau) / (1 + x * (1 - exp (-tau)))) _ tau :=
    (hasDerivAt_id' _).fun_neg.exp.fun_div ((((hasDerivAt_id' _).fun_neg.exp.const_sub 1).const_mul x).const_add 1) hne
  rw [hder.deriv]
  field_simp

/-- At tau = 0 the expression for the scaled radical density equals 1. -/
theorem scaled_density_at_time_zero (x : ℝ) (hx : 0 < x) (hne : 1 + x * (1 - exp (-0)) ≠ 0) :
    exp (-0) / (1 + x * (1 - exp (-0))) = 1 := by
  norm_num

/-- The derivative with respect to tau of ln(1 + x(1 − e^(−tau)))/x, the fraction of the initial radicals that have become methane by scaled time tau, is the scaled radical density y. -/
theorem deriv_methane_fraction_eq_scaled_density (x tau y : ℝ) (hx : 0 < x) (htau : 0 < tau) (hne : 1 + x * (1 - exp (-tau)) ≠ 0)
    (ey : y = exp (-tau) / (1 + x * (1 - exp (-tau)))) :
    deriv (fun tau ↦ log (1 + x * (1 - exp (-tau))) / x) tau = y := by
  subst ey
  have hder : HasDerivAt (fun tau ↦ log (1 + x * (1 - exp (-tau))) / x) _ tau :=
    (((((hasDerivAt_id' _).fun_neg.exp.const_sub 1).const_mul x).const_add 1).log hne).div_const x
  rw [hder.deriv]
  field_simp

/-- The derivative of ln(1 + x r)/x with respect to r is 1/(1 + x r), the share of hydrogen abstraction in the radical loss rate at scaled density r. -/
theorem deriv_log_eq_abstraction_share (x r : ℝ) (hx : 0 < x) (hr : 0 < r) :
    deriv (fun r ↦ log (1 + x * r) / x) r = 1 / (1 + x * r) := by
  have hder : HasDerivAt (fun r ↦ log (1 + x * r) / x) _ r :=
    ((((hasDerivAt_id' _).const_mul x).const_add 1).log (by positivity)).div_const x
  rw [hder.deriv]
  field_simp

end MethylRadicalsAfterAPulseHydrogen
